import Mathlib

/-!
# Film growth in a narrow feature with two species competing for surface sites

A film grows in a narrow isothermal feature of fixed shape, in steady state. Species a and b adsorb on the same sites in Langmuir equilibrium and react irreversibly at the rate R = kθ_aθ_b. Their scaled pressures are x = K_a P_a and y = K_b P_b, with adsorption constants K_i and partial pressures P_i, so the coverages are θ_a = x/(1 + x + y) and θ_b = y/(1 + x + y).

Both species reach the surface by diffusion, with diffusivities D_i, and n_i molecules of species i are consumed per formula unit of film. The transport ratio is rho = (n_a K_a/D_a)/(n_b K_b/D_b). The symbol crit stands for d ln R/dz divided by k_BT·S·n_b K_b/D_b, where z is the depth and S the film formation below z per cross-section and time. The symbol cc is the difference rho·y − x, constant along a via with uniform diffusivities.
-/

open Real

namespace FilmGrowthInANarrowFeature

/-- The scaled depth derivative crit of the logarithmic rate is minus the sum of two terms: rho times the derivative of ln(θ_aθ_b) with respect to x, and the derivative of ln(θ_aθ_b) with respect to y. -/
theorem scaled_depth_derivative_from_log_rate_derivatives (x y rho crit : ℝ) (hx : 0 < x) (hy : 0 < y) (hrho : 0 < rho)
    (ecrit : crit = rho * (2 * x / (1 + x + y) - 1) / x + (2 * y / (1 + x + y) - 1) / y) :
    -(rho * deriv (fun x ↦ log (x * y / (1 + x + y) ^ 2)) x + deriv (fun y ↦ log (x * y / (1 + x + y) ^ 2)) y) = crit := by
  subst ecrit
  have hder1 : HasDerivAt (fun x ↦ log (x * y / (1 + x + y) ^ 2)) _ x :=
    (((hasDerivAt_id' _).mul_const y).fun_div ((((hasDerivAt_id' _).const_add 1).add_const y).fun_pow 2) (by positivity)).log (by positivity)
  have hder2 : HasDerivAt (fun y ↦ log (x * y / (1 + x + y) ^ 2)) _ y :=
    (((hasDerivAt_id' _).const_mul x).fun_div (((hasDerivAt_id' _).const_add (1 + x)).fun_pow 2) (by positivity)).log (by positivity)
  rw [hder1.deriv, hder2.deriv]
  field_simp
  ring

/-- Written in the scaled pressures, crit is a single fraction with the numerator (x − y)(rho·y − x) − x − rho·y and the positive denominator xy(1 + x + y). -/
theorem scaled_depth_derivative_as_single_fraction (x y rho crit : ℝ) (hx : 0 < x) (hy : 0 < y) (hrho : 0 < rho)
    (ecrit : crit = rho * (2 * x / (1 + x + y) - 1) / x + (2 * y / (1 + x + y) - 1) / y) :
    crit = ((x - y) * (rho * y - x) - x - rho * y) / (x * y * (1 + x + y)) := by
  subst ecrit
  field_simp
  ring

/-- For a fixed positive cc, the coverage product θ_aθ_b as a function of x has the slope rho·cc/(rho + cc)² at x = 0. -/
theorem coverage_product_slope_at_zero_x (rho cc : ℝ) (hrho : 0 < rho) (hcc : 0 < cc) (hne : (rho + cc + (1 + rho) * 0) ^ 2 ≠ 0) :
    deriv (fun x ↦ rho * x * (x + cc) / (rho + cc + (1 + rho) * x) ^ 2) 0 = rho * cc / (rho + cc) ^ 2 := by
  have hder : HasDerivAt (fun x ↦ rho * x * (x + cc) / (rho + cc + (1 + rho) * x) ^ 2) _ 0 :=
    (((hasDerivAt_id' _).const_mul rho).fun_mul ((hasDerivAt_id' _).add_const cc)).fun_div ((((hasDerivAt_id' _).const_mul (1 + rho)).const_add (rho + cc)).fun_pow 2) (by positivity)
  rw [hder.deriv]
  field_simp
  ring

end FilmGrowthInANarrowFeature
